import Mathlib

/-!
# Permittivity of a crystal with two polar modes

A harmonic, stable crystal has two undamped polar lattice modes that respond to a long-wavelength electric field along a principal axis fixed by symmetry. The transverse optical (TO) frequencies are the normal frequencies at zero macroscopic field. The longitudinal optical (LO) frequencies, for a wave vector along the same axis, are the zeros of the permittivity.

All permittivities are relative and taken along this axis. ninf is the permittivity with the ions held still, assumed constant over the lattice frequencies. x is the square of the field's angular frequency. p1 and p2 are the squared TO angular frequencies, q1 and q2 the squared LO angular frequencies, each numbered upward. s1 and s2 are the contributions of modes 1 and 2 to the static permittivity at fixed cell shape; r1 and r2 are these same contributions expressed through ninf and the squared TO and LO frequencies.
-/

open Real

namespace PermittivityOfACrystalWithTwo

/-- Away from the two TO frequencies, the derivative of the permittivity with respect to the squared field frequency is a sum of one term per mode. Each term is the mode's static contribution times its squared TO frequency, divided by the square of the difference between the squared TO and field frequencies. -/
theorem deriv_permittivity_wrt_squared_frequency (ninf x p1 p2 s1 s2 : ℝ) (hninf : 0 < ninf) (hx : 0 < x) (hp1 : 0 < p1) (hp2 : 0 < p2)
    (hs1 : 0 < s1) (hs2 : 0 < s2) (hne : p1 - x ≠ 0) (hne1 : p2 - x ≠ 0)
    (hne2 : (p1 - x) ^ 2 ≠ 0) (hne3 : (p2 - x) ^ 2 ≠ 0) :
    deriv (fun x ↦ ninf + s1 * p1 / (p1 - x) + s2 * p2 / (p2 - x)) x = s1 * p1 / (p1 - x) ^ 2 + s2 * p2 / (p2 - x) ^ 2 := by
  have hder : HasDerivAt (fun x ↦ ninf + s1 * p1 / (p1 - x) + s2 * p2 / (p2 - x)) _ x :=
    (((hasDerivAt_const _ (s1 * p1)).fun_div ((hasDerivAt_id' _).const_sub p1) hne).const_add ninf).fun_add ((hasDerivAt_const _ (s2 * p2)).fun_div ((hasDerivAt_id' _).const_sub p2) hne1)
  rw [hder.deriv]
  ring

/-- The permittivity with the ions held still plus the two mode contributions, given by their formulas in the TO and LO frequencies, equals the two-mode Lyddane–Sachs–Teller expression: ninf times the product of the squared LO frequencies, divided by the product of the squared TO frequencies. -/
theorem static_permittivity_sum_eq_lyddane_sachs_teller_product (ninf p1 p2 q1 q2 r1 r2 : ℝ) (hninf : 0 < ninf) (hp1 : 0 < p1) (hp2 : 0 < p2)
    (hq1 : 0 < q1) (hq2 : 0 < q2) (hne : p1 * (p2 - p1) ≠ 0) (hne1 : p2 * (p1 - p2) ≠ 0)
    (er1 : r1 = ninf * (q1 - p1) * (q2 - p1) / (p1 * (p2 - p1)))
    (er2 : r2 = ninf * (q1 - p2) * (q2 - p2) / (p2 * (p1 - p2))) :
    ninf + r1 + r2 = ninf * q1 * q2 / (p1 * p2) := by
  subst er2 er1
  grind

end PermittivityOfACrystalWithTwo
